import Mathlib

/-!
# Cumulative atomic multipole moments in a two-Gaussian model of LiH

LiH is modelled in atomic units by two +1 point cores on the z axis, Li at t and H at t+L, with s Gaussians of exponents aa (Li) and bb (H). Two electrons form three spherical Gaussian clouds with populations nl (Li), nov (overlap, centred at t+dd) and 2−nl−nov (H). Li receives the fraction w of the overlap cloud, H the rest; alternatively Li receives w0 for its charge and w1 for its raw dipole.

An atom at Z has n electrons in its own cloud (axial variance v) and W from the overlap cloud (centre Z+s, axial variance vo); its charge is q = 1−n−W. Raw moments integrate zᵏ against its charge density, with Gaussian averages taken as given. Cumulative moments start from q and subtract from each raw moment the lower cumulative moments, weighted by binomial coefficients and powers of Z.
-/

open Real

namespace CumulativeAtomicMultipoleMomentsInA

/-- Completing the square writes the axial exponent of the product of the two Gaussians as a single square with coefficient aa+bb, centred at distance bb·L/(aa+bb) from Li, plus the constant aa·bb·L²/(aa+bb). -/
theorem gaussian_product_exponent_completed_square (z t aa bb L : ℝ) (haa : 0 < aa) (hbb : 0 < bb) (hL : 0 < L) :
    aa * (z - t) ^ 2 + bb * (z - t - L) ^ 2 = (aa + bb) * (z - t - bb * L / (aa + bb)) ^ 2 + aa * bb * L ^ 2 / (aa + bb) := by
  field_simp
  ring

/-- An atom's raw dipole minus Z times its charge equals −W·s, which does not contain the nuclear position Z. -/
theorem cumulative_dipole_independent_of_position (Z s n W : ℝ) (hn : 0 < n) (hW : 0 < W) :
    Z - n * Z - W * (Z + s) - Z * (1 - n - W) = (-W) * s := by
  ring

/-- An atom's raw second moment, minus 2Z times its cumulative dipole and Z² times its charge, equals −n·v − W·(s²+vo), which does not contain Z. -/
theorem cumulative_second_moment_independent_of_position (Z s n W v vo : ℝ) (hn : 0 < n) (hW : 0 < W) (hv : 0 < v) (hvo : 0 < vo) :
    Z ^ 2 - n * (Z ^ 2 + v) - W * ((Z + s) ^ 2 + vo) - 2 * Z * ((-W) * s) - Z ^ 2 * (1 - n - W) = (-n) * v - W * (s ^ 2 + vo) := by
  ring

/-- If the raw dipole replaces the cumulative dipole in the second-order subtraction, the result is the cumulative second moment minus 2Z² times the atomic charge. -/
theorem subtracting_raw_dipole_leaves_position_term (Z s n W v vo : ℝ) (hn : 0 < n) (hW : 0 < W) (hv : 0 < v) (hvo : 0 < vo) :
    Z ^ 2 - n * (Z ^ 2 + v) - W * ((Z + s) ^ 2 + vo) - 2 * Z * (Z - n * Z - W * (Z + s)) - Z ^ 2 * (1 - n - W) = (-n) * v - W * (s ^ 2 + vo) - 2 * Z ^ 2 * (1 - n - W) := by
  ring

/-- An atom's raw third moment, minus 3Z times its cumulative second moment, 3Z² times its cumulative dipole and Z³ times its charge, equals −W·(s³+3s·vo). The result contains neither Z nor the population and variance of the atom's own cloud. -/
theorem cumulative_third_moment_independent_of_position_and_own_cloud (Z s n W v vo : ℝ) (hn : 0 < n) (hW : 0 < W) (hv : 0 < v) (hvo : 0 < vo) :
    Z ^ 3 - n * (Z ^ 3 + 3 * Z * v) - W * ((Z + s) ^ 3 + 3 * (Z + s) * vo) - 3 * Z * ((-n) * v - W * (s ^ 2 + vo)) - 3 * Z ^ 2 * ((-W) * s) - Z ^ 3 * (1 - n - W) = (-W) * (s ^ 3 + 3 * s * vo) := by
  ring

/-- The two atomic charges, placed at their nuclei, have the dipole −(1−nl)·L + w·nov·L. It does not contain t and has slope nov·L in Li's overlap share w. -/
theorem dipole_of_atomic_charges_linear_in_overlap_share (t L nl nov w : ℝ) (hL : 0 < L) (hnl : 0 < nl) (hnov : 0 < nov) (hw : 0 < w) :
    (1 - nl - w * nov) * t + (1 - (2 - nl - nov) - (1 - w) * nov) * (t + L) = (-(1 - nl)) * L + w * nov * L := by
  ring

/-- The cumulative dipoles of Li and H add up to nov·(L−dd) − w·nov·L, which has slope −nov·L in Li's overlap share w. -/
theorem sum_of_atomic_dipoles_linear_in_overlap_share (L nov dd w : ℝ) (hL : 0 < L) (hnov : 0 < nov) (hdd : 0 < dd) (hw : 0 < w) :
    (-w) * nov * dd + (1 - w) * nov * (L - dd) = nov * (L - dd) - w * nov * L := by
  ring

/-- The dipole of the atomic charges plus the two cumulative atomic dipoles equals the molecular dipole (1−(2−nl−nov))·L − nov·dd, which contains neither the Li position t nor the share w. -/
theorem total_dipole_independent_of_origin_and_overlap_share (t L nl nov dd w : ℝ) (hL : 0 < L) (hnl : 0 < nl) (hnov : 0 < nov) (hdd : 0 < dd)
    (hw : 0 < w) :
    (1 - nl - w * nov) * t - w * nov * dd + (1 - (2 - nl - nov) - (1 - w) * nov) * (t + L) + (1 - w) * nov * (L - dd) = (1 - (2 - nl - nov)) * L - nov * dd := by
  ring

/-- If Li takes the overlap fraction w0 in its charge and w1 in its raw dipole, its cumulative dipole is (w0−w1)·nov·t − w1·nov·dd. The Li position t thus enters with the coefficient (w0−w1)·nov. -/
theorem li_dipole_with_separate_shares_for_charge_and_raw_dipole (t nl nov dd w0 w1 : ℝ) (hnl : 0 < nl) (hnov : 0 < nov) (hdd : 0 < dd) (hw0 : 0 < w0)
    (hw1 : 0 < w1) :
    (1 - nl) * t - w1 * nov * (t + dd) - (1 - nl - w0 * nov) * t = (w0 - w1) * nov * t - w1 * nov * dd := by
  ring

end CumulativeAtomicMultipoleMomentsInA
